import Mathlib

/-!
# Fermi-Dirac occupancy and the mean electron number of two interacting states

Electrons are exchanged with a reservoir at temperature T and chemical potential m. The thermal energy is tau = kT, with k the Boltzmann constant.

The first system is a one-electron state whose energy e0 does not depend on m. Its mean occupancy f is given by the Fermi-Dirac distribution.

The second system consists of two one-electron states of equal energy E, with an extra energy v when both are filled. Here a = exp((m − E)/tau) and b = exp(−v/tau). Z is the grand partition function, the sum of the statistical weights for zero, one and two electrons, and Nav is the mean number of electrons in the two states together.
-/

open Real

namespace FermiDiracOccupancyAndTheMean

/-- For a state of fixed energy, kT times the derivative of the Fermi-Dirac occupancy with respect to the chemical potential equals f(1 − f). -/
theorem fermi_occupancy_response_to_chemical_potential (tau m e0 f : ℝ) (htau : 0 < tau) (ef : f = 1 / (exp ((e0 - m) / tau) + 1)) :
    tau * deriv (fun m ↦ 1 / (exp ((e0 - m) / tau) + 1)) m = f * (1 - f) := by
  subst ef
  have hder : HasDerivAt (fun m ↦ 1 / (exp ((e0 - m) / tau) + 1)) _ m :=
    (hasDerivAt_const _ 1).fun_div ((((hasDerivAt_id' _).const_sub e0).div_const tau).exp.add_const 1) (by positivity)
  rw [hder.deriv]
  field_simp
  ring

/-- For the two interacting states, a times the derivative of ln Z with respect to a, at fixed b, equals the mean electron number (2a + 2a²b)/Z. -/
theorem mean_number_from_log_partition_function (a b Z Nav : ℝ) (ha : 0 < a) (hb : 0 < b) (eZ : Z = 1 + 2 * a + a ^ 2 * b)
    (eNav : Nav = (2 * a + 2 * a ^ 2 * b) / Z) :
    a * deriv (fun a ↦ log (1 + 2 * a + a ^ 2 * b)) a = Nav := by
  subst eNav eZ
  have hder : HasDerivAt (fun a ↦ log (1 + 2 * a + a ^ 2 * b)) _ a :=
    ((((hasDerivAt_id' _).const_mul 2).const_add 1).fun_add (((hasDerivAt_id' _).fun_pow 2).mul_const b)).log (by positivity)
  rw [hder.deriv]
  ring

end FermiDiracOccupancyAndTheMean
